import Mathlib

/-!
# The potential function of a narrow l band in the atomic-sphere model

Independent electrons move in a crystal with one atom per cell. The Wigner–Seitz cell is replaced by a sphere of radius S with a spherical potential, and a single angular momentum l is kept; the theorems treat l as a positive real number. Dv is the dimensionless logarithmic derivative S·R′(S)/R(S) of the regular radial function R(r) at a given energy, with R′ = ∂R/∂r.

At r = S, R is matched in value and slope to a·(r/S)^l + b·(S/r)^(l+1), the radial part of a solution of Laplace's equation. The potential function is P = −2(2l+1)·a/b = 2(2l+1)(Dv+l+1)/(Dv−l). The band centre is defined by P = 0, that is, Dv = −l−1. The band bottom is taken at Dv = 0, following the Wigner–Seitz rule. Derivatives of P below are with respect to Dv at fixed l.
-/

open Real

namespace ThePotentialFunctionOfANarrow

/-- For l > 0 and Dv ≠ l, the derivative of the potential function with respect to the logarithmic derivative Dv is −2(2l+1)²/(Dv−l)². -/
theorem potential_function_deriv_wrt_log_derivative (l Dv : ℝ) (hl : 0 < l) (hne : Dv - l ≠ 0) (hne1 : (Dv - l) ^ 2 ≠ 0) :
    deriv (fun Dv ↦ 2 * (2 * l + 1) * (Dv + l + 1) / (Dv - l)) Dv = (-2) * (2 * l + 1) ^ 2 / (Dv - l) ^ 2 := by
  have hder : HasDerivAt (fun Dv ↦ 2 * (2 * l + 1) * (Dv + l + 1) / (Dv - l)) _ Dv :=
    ((((hasDerivAt_id' _).add_const l).add_const 1).const_mul (2 * (2 * l + 1))).fun_div ((hasDerivAt_id' _).sub_const l) hne
  rw [hder.deriv]
  ring

/-- At the band centre, Dv = −l−1, the derivative of the potential function with respect to Dv equals −2 for every l > 0. -/
theorem potential_function_deriv_wrt_log_derivative_at_band_centre (l : ℝ) (hl : 0 < l) (hne : (-l) - 1 - l ≠ 0) :
    deriv (fun Dv ↦ 2 * (2 * l + 1) * (Dv + l + 1) / (Dv - l)) ((-l) - 1) = -2 := by
  have hder : HasDerivAt (fun Dv ↦ 2 * (2 * l + 1) * (Dv + l + 1) / (Dv - l)) _ ((-l) - 1) :=
    ((((hasDerivAt_id' _).add_const l).add_const 1).const_mul (2 * (2 * l + 1))).fun_div ((hasDerivAt_id' _).sub_const l) (by positivity)
  rw [hder.deriv]
  field_simp
  ring

/-- For l > 0, the potential function at the band bottom, Dv = 0, equals −2(2l+1)(l+1)/l. -/
theorem potential_function_at_band_bottom (l : ℝ) (hl : 0 < l) (hne : 0 - l ≠ 0) :
    2 * (2 * l + 1) * (0 + l + 1) / (0 - l) = (-2) * (2 * l + 1) * (l + 1) / l := by
  ring

end ThePotentialFunctionOfANarrow
